import Mathlib

/-!
# Capture probability of a cryopanel behind a radiation baffle

Molecules from a Maxwellian gas pass through a baffle of face area a1 and transmission probability w into a cavity containing a cryopanel of exposed area a2 and sticking probability sg. All four quantities are positive. The flow is steady and collisionless, only the panel holds molecules, and surfaces re-emit by the cosine law. The cavity is well mixed: molecules reach the baffle's rear face uniformly, with a cosine distribution, at the panel's mean arrival rate per unit area.

The particle balance then gives the capture probability, the fraction of molecules entering the inlet that stay on the panel, as cs = 1/(1/w + a1/(a2·sg)). The theorems take this formula as given. For a measurement, cc is the capture probability treated as an independent variable, and sinv = a1·cc·w/(a2·(w − cc)) is the sticking probability inferred from it.
-/

open Real

namespace CaptureProbabilityOfACryopanelBehind

/-- The capture probability equals the transmission probability w times the panel's share sg·a2/(sg·a2 + w·a1) of the two effective areas sg·a2 and w·a1. -/
theorem capture_eq_transmission_times_panel_share (w sg a1 a2 cs : ℝ) (hw : 0 < w) (hsg : 0 < sg) (ha1 : 0 < a1) (ha2 : 0 < a2)
    (ecs : cs = 1 / (1 / w + a1 / (a2 * sg))) :
    cs = w * sg * a2 / (sg * a2 + w * a1) := by
  subst ecs
  field_simp

/-- For equal panel and baffle areas and sticking probability 1, the well-mixed capture probability is w/(1 + w). -/
theorem capture_for_equal_areas_and_perfect_sticking (w a1 : ℝ) (hw : 0 < w) (ha1 : 0 < a1) :
    1 / (1 / w + a1 / (a1 * 1)) = w / (1 + w) := by
  field_simp

/-- When the panel area is w·a1/sg, so that the effective areas sg·a2 and w·a1 are equal, the capture probability is half the transmission probability. -/
theorem capture_eq_half_transmission_at_equal_effective_areas (w sg a1 : ℝ) (hw : 0 < w) (hsg : 0 < sg) (ha1 : 0 < a1) :
    1 / (1 / w + a1 / (w * a1 / sg * sg)) = w / 2 := by
  field_simp
  ring

/-- At fixed transmission probability and areas, the logarithmic derivative of the capture probability with respect to the sticking probability, (sg/cs)·∂cs/∂sg, equals 1 − cs/w. -/
theorem log_sensitivity_of_capture_to_sticking (w sg a1 a2 cs : ℝ) (hw : 0 < w) (hsg : 0 < sg) (ha1 : 0 < a1) (ha2 : 0 < a2)
    (ecs : cs = 1 / (1 / w + a1 / (a2 * sg))) :
    sg * deriv (fun sg ↦ 1 / (1 / w + a1 / (a2 * sg))) sg / cs = 1 - cs / w := by
  subst ecs
  have hder : HasDerivAt (fun sg ↦ 1 / (1 / w + a1 / (a2 * sg))) _ sg :=
    (hasDerivAt_const _ 1).fun_div (((hasDerivAt_const _ a1).fun_div ((hasDerivAt_id' _).const_mul a2) (by positivity)).const_add (1 / w)) (by positivity)
  rw [hder.deriv]
  field_simp
  ring

/-- At fixed baffle area, transmission and sticking probabilities, the logarithmic derivative of the capture probability with respect to the panel area, (a2/cs)·∂cs/∂a2, equals 1 − cs/w. -/
theorem log_sensitivity_of_capture_to_panel_area (w sg a1 a2 cs : ℝ) (hw : 0 < w) (hsg : 0 < sg) (ha1 : 0 < a1) (ha2 : 0 < a2)
    (ecs : cs = 1 / (1 / w + a1 / (a2 * sg))) :
    a2 * deriv (fun a2 ↦ 1 / (1 / w + a1 / (a2 * sg))) a2 / cs = 1 - cs / w := by
  subst ecs
  have hder : HasDerivAt (fun a2 ↦ 1 / (1 / w + a1 / (a2 * sg))) _ a2 :=
    (hasDerivAt_const _ 1).fun_div (((hasDerivAt_const _ a1).fun_div ((hasDerivAt_id' _).mul_const sg) (by positivity)).const_add (1 / w)) (by positivity)
  rw [hder.deriv]
  field_simp
  ring

/-- For cs ≠ w, the sticking probability is recovered from the capture probability as sg = a1·cs·w/(a2·(w − cs)). -/
theorem sticking_recovered_from_capture (w sg a1 a2 cs : ℝ) (hw : 0 < w) (hsg : 0 < sg) (ha1 : 0 < a1) (ha2 : 0 < a2)
    (hne : a2 * (w - cs) ≠ 0) (ecs : cs = 1 / (1 / w + a1 / (a2 * sg))) :
    a1 * cs * w / (a2 * (w - cs)) = sg := by
  subst ecs
  field_simp
  ring

/-- At fixed transmission probability and areas, and for positive cc ≠ w, the logarithmic derivative of the inferred sticking probability with respect to the measured capture probability, (cc/sinv)·∂sinv/∂cc, equals w/(w − cc). -/
theorem log_sensitivity_of_inferred_sticking_to_capture (w cc a1 a2 sinv : ℝ) (hw : 0 < w) (hcc : 0 < cc) (ha1 : 0 < a1) (ha2 : 0 < a2)
    (hne : a2 * (w - cc) ≠ 0) (hne1 : sinv ≠ 0) (hne2 : w - cc ≠ 0)
    (esinv : sinv = a1 * cc * w / (a2 * (w - cc))) :
    cc * deriv (fun cc ↦ a1 * cc * w / (a2 * (w - cc))) cc / sinv = w / (w - cc) := by
  subst esinv
  have hder : HasDerivAt (fun cc ↦ a1 * cc * w / (a2 * (w - cc))) _ cc :=
    (((hasDerivAt_id' _).const_mul a1).mul_const w).fun_div (((hasDerivAt_id' _).const_sub w).const_mul a2) hne
  rw [hder.deriv]
  field_simp
  ring

end CaptureProbabilityOfACryopanelBehind
